import Mathlib

/-!
# Cluster expansion of a binary fcc alloy from five reference structures

A and B atoms occupy an fcc lattice, with spin +1 for A and −1 for B. The energy per atom is a sum over k = 0 to 4 of a coefficient times the mean spin product of the k-site nearest-neighbour clusters (sites, pairs, triangles, tetrahedra). These coefficients are a0v to a4v; they include the number of clusters per atom. The energies per atom of the reference structures are e0 (fcc A), e1 (L1₂ A₃B), e2 (L1₀ AB), e3 (L1₂ AB₃) and e4 (fcc B), and n is the number of B atoms on each nearest-neighbour tetrahedron. In the random alloy, each site independently carries A with probability x. The auxiliary variables s and t belong to two generating functions, in which the coefficient of the k-th power is the sum of the spin products over the k-site subsets of a tetrahedron.
-/

open Real

namespace ClusterExpansionOfABinaryFcc

/-- The fourth power of (1 + s)(1 + t) + (1 − s)(1 − t) contains only equal powers of s and t. Their coefficients are 16 times the binomial coefficients 1, 4, 6, 4, 1. -/
theorem generating_function_has_only_equal_powers (s t : ℝ) (hs : 0 < s) (ht : 0 < t) :
    ((1 + s) * (1 + t) + (1 - s) * (1 - t)) ^ 4 = 16 * (1 + 4 * s * t + 6 * (s * t) ^ 2 + 4 * (s * t) ^ 3 + (s * t) ^ 4) := by
  ring

/-- With the coefficients a0v to a4v expressed by the five reference energies, the random alloy's energy as a polynomial in the mean spin 2x − 1 equals the binomially weighted mean of the reference energies. -/
theorem random_alloy_energy_eq_binomial_mean (e0 e1 e2 e3 e4 x a0v a1v a2v a3v a4v : ℝ) (hx : 0 < x)
    (ea0v : a0v = (e0 + 4 * e1 + 6 * e2 + 4 * e3 + e4) / 16)
    (ea1v : a1v = (e0 + 2 * e1 - 2 * e3 - e4) / 4) (ea2v : a2v = 3 * (e0 - 2 * e2 + e4) / 8)
    (ea3v : a3v = (e0 - 2 * e1 + 2 * e3 - e4) / 4)
    (ea4v : a4v = (e0 - 4 * e1 + 6 * e2 - 4 * e3 + e4) / 16) :
    a0v + a1v * (2 * x - 1) + a2v * (2 * x - 1) ^ 2 + a3v * (2 * x - 1) ^ 3 + a4v * (2 * x - 1) ^ 4 = x ^ 4 * e0 + 4 * x ^ 3 * (1 - x) * e1 + 6 * x ^ 2 * (1 - x) ^ 2 * e2 + 4 * x * (1 - x) ^ 3 * e3 + (1 - x) ^ 4 * e4 := by
  subst ea4v ea3v ea2v ea1v ea0v
  ring

/-- The composition-weighted mean of the energies of pure A and pure B is the sum of a constant and a term proportional to the mean spin 1 − n/2 of a tetrahedron. -/
theorem pure_element_mean_linear_in_mean_spin (e0 e4 n : ℝ) (hn : 0 < n) :
    ((4 - n) * e0 + n * e4) / 4 = (e0 + e4) / 2 + (e0 - e4) / 2 * (1 - n / 2) := by
  ring

end ClusterExpansionOfABinaryFcc
